import Mathlib

/-!
# Accidental pairs of neighbouring upsets in a memory readout

An irradiated memory has Mv cells, each with kv neighbours (a symmetric relation), giving Lv = Mv·kv/2 links, or unordered neighbour pairs. A readout contains nv distinct upset cells from separate single-bit events, all such sets being equally likely. An accidental pair is a link with both cells upset; an overlap is two accidental pairs sharing a cell. p2v and p3v are the probabilities that two and three given cells, respectively, are upset. The number of accidental pairs has mean muv and variance Vv. Qv is the variance-to-mean ratio obtained by counting identical, cell-sharing and disjoint links, and deltav = (kv−1)(nv−2)/(Mv−2). In the theorem containing rv, nv is instead the total number of upsets, divided equally among rv readouts with the memory restored after each. The theorems are algebraic identities between real numbers, with the counting formulas taken as given.
-/

open Real

namespace AccidentalPairsOfNeighbouringUpsetsIn

/-- The number of links, Mv·kv/2, times the probability nv(nv−1)/(Mv(Mv−1)) that two given cells are upset equals the mean number of accidental pairs, muv = nv(nv−1)kv/(2(Mv−1)). -/
theorem links_times_pair_probability_eq_mean (Mv nv kv Lv muv p2v : ℝ) (hMv : 0 < Mv) (hnv : 0 < nv) (hkv : 0 < kv)
    (hne : 2 * (Mv - 1) ≠ 0) (hne1 : Mv * (Mv - 1) ≠ 0) (eLv : Lv = Mv * kv / 2)
    (emuv : muv = nv * (nv - 1) * kv / (2 * (Mv - 1)))
    (ep2v : p2v = nv * (nv - 1) / (Mv * (Mv - 1))) :
    Lv * p2v = muv := by
  subst ep2v emuv eLv
  field_simp

/-- For a readout with two upsets, the expression for the variance-to-mean ratio of the number of accidental pairs reduces to 1 − kv/(Mv−1). -/
theorem variance_to_mean_ratio_for_two_upsets (Mv kv : ℝ) (hMv : 0 < Mv) (hkv : 0 < kv) (hne : Mv - 2 ≠ 0)
    (hne1 : (Mv - 2) * (Mv - 3) ≠ 0) (hne2 : 2 * (Mv - 1) ≠ 0) (hne3 : Mv - 1 ≠ 0) :
    1 + 2 * (kv - 1) * (2 - 2) / (Mv - 2) + (Mv * kv / 2 - 2 * kv + 1) * (2 - 2) * (2 - 3) / ((Mv - 2) * (Mv - 3)) - 2 * (2 - 1) * kv / (2 * (Mv - 1)) = 1 - kv / (Mv - 1) := by
  field_simp
  ring

/-- The expression muv·Qv for the variance of the number of accidental pairs equals the factored form Vv = muv·(1 − kv/(Mv−1))·(Mv−nv)(Mv−nv−1)/((Mv−2)(Mv−3)). -/
theorem pair_count_variance_factorises (Mv nv kv Lv muv Qv Vv : ℝ) (hMv : 0 < Mv) (hnv : 0 < nv) (hkv : 0 < kv)
    (hne : 2 * (Mv - 1) ≠ 0) (hne1 : Mv - 2 ≠ 0) (hne2 : (Mv - 2) * (Mv - 3) ≠ 0)
    (hne3 : Mv - 1 ≠ 0) (eLv : Lv = Mv * kv / 2)
    (emuv : muv = nv * (nv - 1) * kv / (2 * (Mv - 1)))
    (eQv : Qv = 1 + 2 * (kv - 1) * (nv - 2) / (Mv - 2) + (Lv - 2 * kv + 1) * (nv - 2) * (nv - 3) / ((Mv - 2) * (Mv - 3)) - muv)
    (eVv : Vv = muv * (1 - kv / (Mv - 1)) * (Mv - nv) * (Mv - nv - 1) / ((Mv - 2) * (Mv - 3))) :
    muv * Qv = Vv := by
  subst eVv eQv emuv eLv
  grind

/-- The number of possible overlaps, Lv(kv−1), times the probability p3v that three given cells are upset equals muv·deltav. -/
theorem expected_overlaps_eq_mean_times_delta (Mv nv kv Lv deltav muv p2v p3v : ℝ) (hMv : 0 < Mv) (hnv : 0 < nv) (hkv : 0 < kv)
    (hne : Mv - 2 ≠ 0) (hne1 : 2 * (Mv - 1) ≠ 0) (hne2 : Mv * (Mv - 1) ≠ 0)
    (eLv : Lv = Mv * kv / 2) (edeltav : deltav = (kv - 1) * (nv - 2) / (Mv - 2))
    (emuv : muv = nv * (nv - 1) * kv / (2 * (Mv - 1)))
    (ep2v : p2v = nv * (nv - 1) / (Mv * (Mv - 1))) (ep3v : p3v = p2v * (nv - 2) / (Mv - 2)) :
    Lv * (kv - 1) * p3v = muv * deltav := by
  subst ep3v ep2v emuv edeltav eLv
  field_simp

/-- When a total of nv upsets is divided equally among rv readouts, rv times the mean number of accidental pairs in a readout of nv/rv upsets equals nv(nv−rv)kv/(2rv(Mv−1)). -/
theorem total_mean_pairs_over_equal_readouts (Mv nv kv rv : ℝ) (hMv : 0 < Mv) (hnv : 0 < nv) (hkv : 0 < kv) (hrv : 0 < rv)
    (hne : 2 * (Mv - 1) ≠ 0) (hne1 : 2 * rv * (Mv - 1) ≠ 0) :
    rv * (nv / rv * (nv / rv - 1) * kv / (2 * (Mv - 1))) = nv * (nv - rv) * kv / (2 * rv * (Mv - 1)) := by
  field_simp

end AccidentalPairsOfNeighbouringUpsetsIn
